import Mathlib

/-!
# Surface acoustic wave under a conducting sheet: substrate response and attenuation

A surface acoustic wave of angular frequency ω travels on a lossless piezoelectric half-space z<0 under a thin ohmic sheet, with vacuum above. Fields are quasi-static; the motion is a single mode of effective mass ms per unit area.

kk is the wavenumber, taken real, and cv=ω/kk. ea and eb are the permittivities of vacuum and substrate, and ep=ea+eb. vf and vs are the wave velocities on the free and shorted surface. The piezoelectric coefficient θ, surface charge density per unit displacement, satisfies θ²=ms·ep·kk³·(vf²−vs²).

x is the sheet conductance divided by vf·ep. For weak coupling, the amplitude attenuation coefficient is (ω/vf)·δ·x/(1+x²), where δ=1−vs/vf. b is minus the imaginary part of the damped wave's complex velocity, divided by vf. The unexpanded dispersion relation gives 2b[1+(x−2b)²]=x[1−(1−δ)²].
-/

open Real

namespace SurfaceAcousticWaveUnderAConducting

/-- For the potential exp(−kk·z) in the vacuum and exp(kk·z) in the substrate, treated as a plain dielectric, the normal electric displacement jumps by kk·(ea + eb) at z = 0. -/
theorem normal_displacement_jump_per_unit_potential (kk ea eb : ℝ) (hkk : 0 < kk) (hea : 0 < ea) (heb : 0 < eb) :
    (-ea) * deriv (fun z ↦ exp ((-kk) * z)) 0 + eb * deriv (fun z ↦ exp (kk * z)) 0 = kk * (ea + eb) := by
  have hder1 : HasDerivAt (fun z ↦ exp ((-kk) * z)) _ 0 :=
    ((hasDerivAt_id' _).const_mul (-kk)).exp
  have hder2 : HasDerivAt (fun z ↦ exp (kk * z)) _ 0 :=
    ((hasDerivAt_id' _).const_mul kk).exp
  rw [hder1.deriv, hder2.deriv]
  simp
  ring

/-- With θ² = ms·ep·kk³·(vf² − vs²) and cv² ≠ vs², the dielectric part kk·ep and the piezoelectric part θ²/[ms·(vs²·kk² − ω²)] of the surface charge density per unit potential add up to kk·ep·(cv² − vf²)/(cv² − vs²). -/
theorem surface_charge_response_in_terms_of_velocities (kk ep ms vf vs cv : ℝ) (hkk : 0 < kk) (hep : 0 < ep) (hms : 0 < ms) (hvf : 0 < vf)
    (hvs : 0 < vs) (hcv : 0 < cv) (hne : ms * (vs ^ 2 * kk ^ 2 - (cv * kk) ^ 2) ≠ 0)
    (hne1 : cv ^ 2 - vs ^ 2 ≠ 0) :
    kk * ep + ms * ep * kk ^ 3 * (vf ^ 2 - vs ^ 2) / (ms * (vs ^ 2 * kk ^ 2 - (cv * kk) ^ 2)) = kk * ep * (cv ^ 2 - vf ^ 2) / (cv ^ 2 - vs ^ 2) := by
  grind

/-- The factor x/(1 + x²) in the weak-coupling attenuation has the derivative (1 − x²)/(1 + x²)² with respect to the normalized conductance x, for x > 0. -/
theorem deriv_attenuation_factor_wrt_conductance (x : ℝ) (hx : 0 < x) :
    deriv (fun x ↦ x / (1 + x ^ 2)) x = (1 - x ^ 2) / (1 + x ^ 2) ^ 2 := by
  have hder : HasDerivAt (fun x ↦ x / (1 + x ^ 2)) _ x :=
    (hasDerivAt_id' _).fun_div (((hasDerivAt_id' _).fun_pow 2).const_add 1) (by positivity)
  rw [hder.deriv]
  ring

/-- For x > 0 and b > 0, the left side 2b[1 + (x − 2b)²] of the equation for b from the unexpanded dispersion relation has the derivative 2(x − 4b)² + 2(1 − 4b²) with respect to b. -/
theorem deriv_dispersion_left_side_wrt_damping (x b : ℝ) (hx : 0 < x) (hb : 0 < b) :
    deriv (fun b ↦ 2 * b * (1 + (x - 2 * b) ^ 2)) b = 2 * (x - 4 * b) ^ 2 + 2 * (1 - 4 * b ^ 2) := by
  have hder : HasDerivAt (fun b ↦ 2 * b * (1 + (x - 2 * b) ^ 2)) _ b :=
    ((hasDerivAt_id' _).const_mul 2).fun_mul (((((hasDerivAt_id' _).const_mul 2).const_sub x).fun_pow 2).const_add 1)
  rw [hder.deriv]
  ring

end SurfaceAcousticWaveUnderAConducting
